import Mathlib

/-!
# Mean exchange time of a wafer with finite surface exchange and bulk diffusion

A wafer of half thickness l exchanges a dissolved species with its ambient; x is the distance from the midplane. Diffusion is one-dimensional and source-free, with constant diffusivity D. The excess concentration over equilibrium, u, is normalised to a uniform initial value 1. The outward flux at each face is k·u, with constant exchange velocity k.

The time integral of u is w(x) = l/k + (l² − x²)/(2D), whose value at x is called wx. Its spatial average is the mean exchange time τ = l/k + l²/(3D).

For faces with unequal velocities k₊ (called kp) and k₋, the mean time is 2l/K + l²/(3D) + l²Δ²/(K(DK + 2l·k₊k₋)), where K = k₊ + k₋ and Δ = k₊ − k₋. A sealed face has k₋ = 0. The theorems take these expressions as given.
-/

open Real

namespace MeanExchangeTimeOfAWafer

/-- For the profile w, the time-integrated diffusive flux −D·w′(x) through the plane at x > 0 equals x, whatever the exchange velocity k. -/
theorem time_integrated_flux_eq_distance_from_midplane (x l k D : ℝ) (hx : 0 < x) (hl : 0 < l) (hk : 0 < k) (hD : 0 < D) :
    (-D) * deriv (fun x ↦ l / k + (l ^ 2 - x ^ 2) / (2 * D)) x = x := by
  have hder : HasDerivAt (fun x ↦ l / k + (l ^ 2 - x ^ 2) / (2 * D)) _ x :=
    ((((hasDerivAt_id' _).fun_pow 2).const_sub (l ^ 2)).div_const (2 * D)).const_add (l / k)
  rw [hder.deriv]
  field_simp
  ring

/-- The profile w satisfies the exchange condition at the face x = l: −D·w′(l) = k·w(l). -/
theorem time_integrated_excess_satisfies_face_condition (l k D : ℝ) (hl : 0 < l) (hk : 0 < k) (hD : 0 < D) :
    (-D) * deriv (fun x ↦ l / k + (l ^ 2 - x ^ 2) / (2 * D)) l = k * (l / k + (l ^ 2 - l ^ 2) / (2 * D)) := by
  have hder : HasDerivAt (fun x ↦ l / k + (l ^ 2 - x ^ 2) / (2 * D)) _ l :=
    ((((hasDerivAt_id' _).fun_pow 2).const_sub (l ^ 2)).div_const (2 * D)).const_add (l / k)
  rw [hder.deriv]
  field_simp
  ring

/-- The time-integrated excess at x minus the mean exchange time l/k + l²/(3D) equals (l² − 3x²)/(6D), which does not depend on k. -/
theorem time_integrated_excess_deviation_from_mean_time (x l k D wx : ℝ) (hx : 0 < x) (hl : 0 < l) (hk : 0 < k) (hD : 0 < D)
    (ewx : wx = l / k + (l ^ 2 - x ^ 2) / (2 * D)) :
    wx - l / k - l ^ 2 / (3 * D) = (l ^ 2 - 3 * x ^ 2) / (6 * D) := by
  subst ewx
  ring

/-- With one face sealed and exchange velocity kp at the other, the expression for the mean exchange time with unequal faces reduces to 2l/kp + 4l²/(3D). -/
theorem mean_time_formula_with_one_sealed_face (l D kp : ℝ) (hl : 0 < l) (hD : 0 < D) (hkp : 0 < kp) (hne : kp + 0 ≠ 0)
    (hne1 : (kp + 0) * (D * (kp + 0) + 2 * l * kp * 0) ≠ 0) :
    2 * l / (kp + 0) + l ^ 2 / (3 * D) + l ^ 2 * (kp - 0) ^ 2 / ((kp + 0) * (D * (kp + 0) + 2 * l * kp * 0)) = 2 * l / kp + 4 * l ^ 2 / (3 * D) := by
  field_simp
  ring

end MeanExchangeTimeOfAWafer
